import Mathlib

/-!
# Critical charge of a linear sense-amplifier latch

A linear model of a DRAM sense amplifier has node capacitance Cn and regeneration rate sr. Its voltage imbalance d equals Dn when sensing begins at time t = 0 and obeys d′ = sr·d − i/Cn, where i is a strike current. Charge arriving at time t counts with weight exp(−sr·t). An exponential pulse starting at zero with time constant tau has critical charge Cn·Dn·(1 + sr·tau), above which the decision flips; ep is the relative excess over it. For recorded thresholds, e1, e2 and e3 are relative errors of the charge scale, initial imbalance and time-constant scale, and tau is the recorded time constant. In the threshold line, T0 is the pulse's start delay, included to first order; in a two-impulse strike, it is the second impulse's arrival time. w is a prescribed charge-averaged weight. The theorems take these parameters and t positive.
-/

open Real

namespace CriticalChargeOfALinearSense

/-- For t > 0, the imbalance d(t) = Dn·((1 + ep)·exp(−t/tau) − ep·exp(sr·t)) satisfies d′ = sr·d − i/Cn. Here i = (Q/tau)·exp(−t/tau) is the exponential pulse whose charge Q is 1 + ep times the critical charge. -/
theorem imbalance_above_threshold_solves_latch_equation (t tau sr Cn Dn ep : ℝ) (ht : 0 < t) (htau : 0 < tau) (hsr : 0 < sr) (hCn : 0 < Cn)
    (hDn : 0 < Dn) (hep : 0 < ep) :
    deriv (fun t ↦ Dn * ((1 + ep) * exp ((-t) / tau) - ep * exp (sr * t))) t = sr * Dn * ((1 + ep) * exp ((-t) / tau) - ep * exp (sr * t)) - (1 + ep) * Cn * Dn * (1 + sr * tau) / tau * exp ((-t) / tau) / Cn := by
  have hder : HasDerivAt (fun t ↦ Dn * ((1 + ep) * exp ((-t) / tau) - ep * exp (sr * t))) _ t :=
    ((((hasDerivAt_id' _).fun_neg.div_const tau).exp.const_mul (1 + ep)).fun_sub (((hasDerivAt_id' _).const_mul sr).exp.const_mul ep)).const_mul Dn
  rw [hder.deriv]
  field_simp
  ring

/-- The recorded threshold (1 + e1)·(1 + e2)·(1 + sr·T0)·Cn·Dn·(1 + sr·tau/(1 + e3)), as a line in tau, has a ratio of slope to intercept equal to sr/(1 + e3). The errors of the charge scale, the imbalance and the start time cancel from this ratio. -/
theorem slope_over_intercept_of_recorded_threshold_line (tau sr Cn Dn T0 e1 e2 e3 : ℝ) (htau : 0 < tau) (hsr : 0 < sr) (hCn : 0 < Cn)
    (hDn : 0 < Dn) (hT0 : 0 < T0) (he1 : 0 < e1) (he2 : 0 < e2) (he3 : 0 < e3)
    (hne : (1 + e1) * (1 + e2) * (1 + sr * T0) * Cn * Dn * (1 + sr * 0 / (1 + e3)) ≠ 0) :
    deriv (fun tau ↦ (1 + e1) * (1 + e2) * (1 + sr * T0) * Cn * Dn * (1 + sr * tau / (1 + e3))) tau / ((1 + e1) * (1 + e2) * (1 + sr * T0) * Cn * Dn * (1 + sr * 0 / (1 + e3))) = sr / (1 + e3) := by
  have hder : HasDerivAt (fun tau ↦ (1 + e1) * (1 + e2) * (1 + sr * T0) * Cn * Dn * (1 + sr * tau / (1 + e3))) _ tau :=
    ((((hasDerivAt_id' _).const_mul sr).div_const (1 + e3)).const_add 1).const_mul ((1 + e1) * (1 + e2) * (1 + sr * T0) * Cn * Dn)
  rw [hder.deriv]
  field_simp
  ring

/-- With f = (1 − w)/(1 − exp(−sr·T0)), assigning the share f of the charge to time T0 and the share 1 − f to time zero gives the weight (1 − f) + f·exp(−sr·T0) = w. -/
theorem two_impulse_split_has_prescribed_weight (sr T0 w : ℝ) (hsr : 0 < sr) (hT0 : 0 < T0) (hw : 0 < w) (hne : 1 - exp ((-sr) * T0) ≠ 0) :
    1 - (1 - w) / (1 - exp ((-sr) * T0)) + (1 - w) / (1 - exp ((-sr) * T0)) * exp ((-sr) * T0) = w := by
  grind

end CriticalChargeOfALinearSense
